import Mathlib

/-!
# Wall velocity and fluctuation speeds in the domain-wall model of the exclusion process

In the totally asymmetric simple exclusion process, particles hop to an empty right neighbour at rate 1, enter the empty first site at rate a and leave the last at rate b. The domain-wall model, for 0 < a, b < 1/2, assumes a sharp wall between two domains of independently occupied sites. A domain of density rho carries the current j(rho) = rho(1 − rho), which equals the nonzero current at its boundary. The left domain thus has density a and current a(1 − a), and the right has density 1 − b and current b(1 − b). The density jump is 1 − a − b. By particle conservation, the mean wall velocity is the current jump divided by the density jump. Density fluctuations are taken to travel at the velocity dj/drho, following the linearised conservation law. Velocities are positive towards the right.
-/

open Real

namespace WallVelocityAndFluctuationSpeedsIn

/-- For positive rates a and b and a nonzero density jump, the current jump b(1 − b) − a(1 − a) divided by the density jump 1 − a − b equals b − a. This quotient is the model's mean wall velocity. -/
theorem current_jump_div_density_jump_eq_exit_sub_entry_rate (a b : ℝ) (ha : 0 < a) (hb : 0 < b) (hne : 1 - a - b ≠ 0) :
    (b * (1 - b) - a * (1 - a)) / (1 - a - b) = b - a := by
  field_simp
  ring

/-- The fluctuation velocity dj/drho at the left density a, minus the wall velocity b − a, equals the density jump 1 − a − b. -/
theorem left_fluctuation_velocity_sub_wall_velocity_eq_density_jump (a b : ℝ) (ha : 0 < a) (hb : 0 < b) :
    deriv (fun rho ↦ rho * (1 - rho)) a - (b - a) = 1 - a - b := by
  have hder : HasDerivAt (fun rho ↦ rho * (1 - rho)) _ a :=
    (hasDerivAt_id' _).fun_mul ((hasDerivAt_id' _).const_sub 1)
  rw [hder.deriv]
  ring

/-- The wall velocity b − a, minus the fluctuation velocity dj/drho at the right density 1 − b, equals the density jump 1 − a − b. -/
theorem wall_velocity_sub_right_fluctuation_velocity_eq_density_jump (a b : ℝ) (ha : 0 < a) (hb : 0 < b) :
    b - a - deriv (fun rho ↦ rho * (1 - rho)) (1 - b) = 1 - a - b := by
  have hder : HasDerivAt (fun rho ↦ rho * (1 - rho)) _ (1 - b) :=
    (hasDerivAt_id' _).fun_mul ((hasDerivAt_id' _).const_sub 1)
  rw [hder.deriv]
  ring

end WallVelocityAndFluctuationSpeedsIn
